import Mathlib

/-!
# Nucleation barrier and temperature dependence of the competition between surface and volume melting

A film of thickness d, held at temperature T = Tₘ + ΔT above its melting point Tₘ, melts by flat fronts from its faces and by spherical liquid nuclei. All interfaces move at speed v = μΔT. Nuclei appear at rate J = J₀exp(−B) per solid volume, where B is the classical nucleation barrier divided by k_B·T. The coefficients μ and J₀, the latent heat per volume L and the interface free energy per area ss are constant. Melting lowers the free energy per volume by gg = LΔT/Tₘ.

The ratio x of the fronts' meeting time d/(2v) to the nucleation time (3/(πJv³))^(1/4) obeys x⁴ = πJd⁴/(48v). With yy = ΔT/Tₘ, bb = 16π·ss³/(3L²·k_B·Tₘ) and KK = πJ₀d⁴/(48μTₘ), one has B = bb/(yy²(1 + yy)) and x⁴ = KK·exp(−B)/yy.
-/

open Real

namespace NucleationBarrierAndTemperatureDependenceOf

/-- For positive ss and gg, the free energy cost 4πr²·ss − (4π/3)r³·gg of a liquid sphere, evaluated at the critical radius r = 2·ss/gg, equals 16π·ss³/(3·gg²). -/
theorem free_energy_cost_at_critical_radius (gg ss : ℝ) (hgg : 0 < gg) (hss : 0 < ss) :
    4 * π * (2 * ss / gg) ^ 2 * ss - 4 * π / 3 * (2 * ss / gg) ^ 3 * gg = 16 * π * ss ^ 3 / (3 * gg ^ 2) := by
  field_simp
  ring

/-- For positive yy, bb and KK, the derivative of ln x = ¼·ln(KK·exp(−B)/yy) with respect to the reduced superheating yy, at fixed bb and KK, is ¼·((2B − 1)/yy + B/(1 + yy)), where B = bb/(yy²(1 + yy)). -/
theorem deriv_log_time_ratio_wrt_reduced_superheating (yy bb KK : ℝ) (hyy : 0 < yy) (hbb : 0 < bb) (hKK : 0 < KK) :
    deriv (fun yy ↦ log (KK * exp ((-bb) / (yy ^ 2 * (1 + yy))) / yy) / 4) yy = ((2 * bb / (yy ^ 2 * (1 + yy)) - 1) / yy + bb / (yy ^ 2 * (1 + yy)) / (1 + yy)) / 4 := by
  have hder : HasDerivAt (fun yy ↦ log (KK * exp ((-bb) / (yy ^ 2 * (1 + yy))) / yy) / 4) _ yy :=
    (((((hasDerivAt_const _ (-bb)).fun_div (((hasDerivAt_id' _).fun_pow 2).fun_mul ((hasDerivAt_id' _).const_add 1)) (by positivity)).exp.const_mul KK).fun_div (hasDerivAt_id' _) (by positivity)).log (by positivity)).div_const 4
  rw [hder.deriv]
  field_simp
  ring

end NucleationBarrierAndTemperatureDependenceOf
